import Mathlib

/-!
# Stress, slip and stretch for a brittle oxide on a flowing metal

A brittle, linear elastic oxide membrane of thickness hs, plane-strain modulus Es and tensile strength Ss lies on metal stretched uniformly by the strain es. The interface slips at the shear stress ks. A fragment of unstressed length L has force-free ends; x is the distance from its left end. Its tensile stress σ obeys hs·dσ/dx = −τ, where τ is the shear stress the metal exerts on it along +x. The slip (metal minus oxide displacement) has the gradient es − σ/Es. When both halves slip, the stress profile is triangular: σ = ks·min(x, L−x)/hs.

In the last two theorems, a round wire of diameter Ds is pressed to the height Hs. Its cross-section is assumed to keep its area and become a rectangle of width π(Ds²−Hs²)/(4·Hs) capped by two half discs, with the perimeter stretching uniformly.
-/

open Real

namespace StressSlipAndStretchForA

/-- For the stress ramp σ = ks·(L − x)/hs at the right end of a fragment, the thickness times dσ/dx equals −ks. In the force balance this corresponds to τ = +ks. -/
theorem thickness_mul_right_ramp_stress_slope (x L hs ks : ℝ) (hx : 0 < x) (hL : 0 < L) (hhs : 0 < hs) (hks : 0 < ks) :
    hs * deriv (fun x ↦ ks * (L - x) / hs) x = -ks := by
  have hder : HasDerivAt (fun x ↦ ks * (L - x) / hs) _ x :=
    (((hasDerivAt_id' _).const_sub L).const_mul ks).div_const hs
  rw [hder.deriv]
  field_simp

/-- The slip on the left half of a fragment with a triangular stress profile is taken as es·(x − L/2) − ks·(x² − L²/4)/(2·hs·Es). Its derivative with respect to the metal strain es is x − L/2. -/
theorem left_half_slip_deriv_wrt_strain (x L hs ks Es es : ℝ) (hx : 0 < x) (hL : 0 < L) (hhs : 0 < hs) (hks : 0 < ks)
    (hEs : 0 < Es) (hes : 0 < es) :
    deriv (fun es ↦ es * (x - L / 2) - ks * (x ^ 2 - L ^ 2 / 4) / (2 * hs * Es)) es = x - L / 2 := by
  have hder : HasDerivAt (fun es ↦ es * (x - L / 2) - ks * (x ^ 2 - L ^ 2 / 4) / (2 * hs * Es)) _ es :=
    ((hasDerivAt_id' _).mul_const (x - L / 2)).sub_const (ks * (x ^ 2 - L ^ 2 / 4) / (2 * hs * Es))
  rw [hder.deriv]
  ring

/-- The expression ks·L²/(4·hs·Es) for the elastic elongation of a fragment with a triangular stress profile equals e_c·L²/(4λ). Here e_c = Ss/Es is the cracking strain and λ = hs·Ss/ks is the distance over which a stress ramp rises from zero to Ss. -/
theorem fragment_elongation_in_terms_of_cracking_strain (L hs ks Es Ss : ℝ) (hL : 0 < L) (hhs : 0 < hs) (hks : 0 < ks) (hEs : 0 < Es)
    (hSs : 0 < Ss) :
    ks * L ^ 2 / (4 * hs * Es) = Ss / Es * L ^ 2 / (4 * (hs * Ss / ks)) := by
  field_simp

/-- The perimeter of the flattened wire, π·Hs plus twice the flat width π(Ds² − Hs²)/(4·Hs), divided by the original circumference π·Ds, equals (Ds² + Hs²)/(2·Ds·Hs). -/
theorem flattened_wire_perimeter_stretch (Ds Hs : ℝ) (hDs : 0 < Ds) (hHs : 0 < Hs) :
    (π * Hs + 2 * π * (Ds ^ 2 - Hs ^ 2) / (4 * Hs)) / (π * Ds) = (Ds ^ 2 + Hs ^ 2) / (2 * Ds * Hs) := by
  field_simp
  ring

/-- The surface strain of the flattened wire, its perimeter stretch (Ds² + Hs²)/(2·Ds·Hs) minus one, equals (Ds − Hs)²/(2·Ds·Hs). -/
theorem flattened_wire_surface_strain (Ds Hs : ℝ) (hDs : 0 < Ds) (hHs : 0 < Hs) :
    (Ds ^ 2 + Hs ^ 2) / (2 * Ds * Hs) - 1 = (Ds - Hs) ^ 2 / (2 * Ds * Hs) := by
  field_simp
  ring

end StressSlipAndStretchForA
